import Mathlib

/-!
# Kinetic and exchange energy of the uniform electron gas: algebra and calculus steps

Consider a uniform electron gas at zero temperature on a neutralising background, without correlation, in Hartree atomic units. The electrons of each spin fill a sphere of plane waves. Here kF is the Fermi wave number of one spin, and dens is that spin's density, kF³/(6π²). Its kinetic energy per volume is kF⁵/(20π²).

The variable x = kF·s is the dimensionless form of the distance s between two points. The spherical Bessel functions at x are sj0 = j₀(x) = sin x/x and sj1 = j₁(x) = (sin x − x cos x)/x². The density matrix of one spin is γ = 3·dens·sj1/x, and its exchange energy per volume is −½∫4πs²(γ²/s) ds over s > 0. These expressions, and the value 1/4 of ∫j₁²/x dx over x > 0, are taken as given; the theorems prove algebra and calculus steps of the derivation.
-/

open Real

namespace KineticAndExchangeEnergyOfThe

/-- The kinetic energy per volume of one spin, kF⁵/(20π²), equals (3/10)·kF² times the density kF³/(6π²) of that spin. -/
theorem kinetic_energy_density_in_terms_of_spin_density (kF : ℝ) (hkF : 0 < kF) :
    kF ^ 5 / (20 * π ^ 2) = 3 / 10 * kF ^ 2 * kF ^ 3 / (6 * π ^ 2) := by
  ring

/-- With s = x/kF, γ = 3·dens·j₁(x)/x and the factor 1/kF from ds = dx/kF, the exchange integrand −½·4πs²·γ²/s becomes −(18π·dens²/kF²)·j₁(x)²/x. -/
theorem exchange_integrand_in_dimensionless_distance (x kF dens sj1 : ℝ) (hx : 0 < x) (hkF : 0 < kF) (hdens : 0 < dens)
    (esj1 : sj1 = (sin x - x * cos x) / x ^ 2) :
    (-(1 / 2)) * 4 * π * (x / kF) ^ 2 * (3 * dens * sj1 / x) ^ 2 / (x / kF) / kF = (-18) * π * dens ^ 2 / kF ^ 2 * sj1 ^ 2 / x := by
  subst esj1
  field_simp
  ring

/-- For x > 0, the derivative of the spherical Bessel function j₀ is −j₁(x). -/
theorem deriv_spherical_bessel_j0 (x sj1 : ℝ) (hx : 0 < x) (esj1 : sj1 = (sin x - x * cos x) / x ^ 2) :
    deriv (fun x ↦ sin x / x) x = -sj1 := by
  subst esj1
  have hder : HasDerivAt (fun x ↦ sin x / x) _ x :=
    (hasDerivAt_id' _).sin.fun_div (hasDerivAt_id' _) (by positivity)
  rw [hder.deriv]
  ring

/-- For x > 0, the derivative of the spherical Bessel function j₁ is j₀(x) − 2j₁(x)/x. -/
theorem deriv_spherical_bessel_j1 (x sj0 sj1 : ℝ) (hx : 0 < x) (esj0 : sj0 = sin x / x)
    (esj1 : sj1 = (sin x - x * cos x) / x ^ 2) :
    deriv (fun x ↦ (sin x - x * cos x) / x ^ 2) x = sj0 - 2 * sj1 / x := by
  subst esj1 esj0
  have hder : HasDerivAt (fun x ↦ (sin x - x * cos x) / x ^ 2) _ x :=
    ((hasDerivAt_id' _).sin.fun_sub ((hasDerivAt_id' _).fun_mul (hasDerivAt_id' _).cos)).fun_div ((hasDerivAt_id' _).fun_pow 2) (by positivity)
  rw [hder.deriv]
  field_simp
  ring

/-- For x > 0, the derivative of j₀² + j₁² is −4j₁(x)²/x. -/
theorem deriv_sum_of_squares_spherical_bessel (x sj1 : ℝ) (hx : 0 < x) (esj1 : sj1 = (sin x - x * cos x) / x ^ 2) :
    deriv (fun x ↦ (sin x / x) ^ 2 + ((sin x - x * cos x) / x ^ 2) ^ 2) x = (-4) * sj1 ^ 2 / x := by
  subst esj1
  have hder : HasDerivAt (fun x ↦ (sin x / x) ^ 2 + ((sin x - x * cos x) / x ^ 2) ^ 2) _ x :=
    (((hasDerivAt_id' _).sin.fun_div (hasDerivAt_id' _) (by positivity)).fun_pow 2).fun_add ((((hasDerivAt_id' _).sin.fun_sub ((hasDerivAt_id' _).fun_mul (hasDerivAt_id' _).cos)).fun_div ((hasDerivAt_id' _).fun_pow 2) (by positivity)).fun_pow 2)
  rw [hder.deriv]
  grind

/-- At the spin density kF³/(6π²), the prefactor −18π·(density)²/kF² of the exchange integral, multiplied by the given value 1/4 of that integral, equals −(3/(4π))·kF times the spin density. -/
theorem exchange_energy_density_in_terms_of_spin_density (kF : ℝ) (hkF : 0 < kF) :
    (-18) * π * (kF ^ 3 / (6 * π ^ 2)) ^ 2 / kF ^ 2 / 4 = (-3) / (4 * π) * kF * kF ^ 3 / (6 * π ^ 2) := by
  field_simp
  ring

end KineticAndExchangeEnergyOfThe
